import Mathlib

/-!
# AC Stark shift and dynamic polarisability of a two-level atom

A two-level atom has an s state and a p state higher by the angular frequency w0. It is driven by a classical, uniform field Ef·cos(w·t) of amplitude Ef and angular frequency w, off resonance and without spontaneous emission. Units have ħ = 1. The transition dipole moment is dd, the Rabi frequency is Om = dd·Ef, and the detuning is De = w − w0.

The level shift is the Floquet quasienergy of the solution that tends to the s state as the field vanishes. Its terms of second and fourth order in Om are e2 and e4. The first-order p-state amplitudes in the harmonics j = +1 (co-rotating) and j = −1 (counter-rotating) are ap and am, and pol is the dynamic polarisability. The perturbative expressions for ap, am, e2, e4 and pol are taken as premises; the theorems are algebraic relations among them.
-/

open Real

namespace AcStarkShiftAndDynamicPolarisability

/-- With the amplitudes ap = Om/[2(w0 − w)] and am = Om/[2(w0 + w)], the combination −(Om/2)(ap + am) equals the second-order shift e2 = −Om²·w0/[2(w0² − w²)]. -/
theorem second_order_shift_from_first_order_amplitudes (w0 w Om am ap e2 : ℝ) (hw0 : 0 < w0) (hw : 0 < w) (hOm : 0 < Om)
    (hne : 2 * (w0 - w) ≠ 0) (hne1 : 2 * (w0 ^ 2 - w ^ 2) ≠ 0)
    (eam : am = Om / (2 * (w0 + w))) (eap : ap = Om / (2 * (w0 - w)))
    (ee2 : e2 = (-Om ^ 2) * w0 / (2 * (w0 ^ 2 - w ^ 2))) :
    (-(Om / 2)) * (ap + am) = e2 := by
  subst ee2 eap eam
  grind

/-- The second-order shift, written with the Rabi frequency dd·Ef, equals −pol·Ef²/4, where pol = 2·dd²·w0/(w0² − w²) is the dynamic polarisability. -/
theorem second_order_shift_in_terms_of_polarisability (w0 w dd Ef pol : ℝ) (hw0 : 0 < w0) (hw : 0 < w) (hdd : 0 < dd) (hEf : 0 < Ef)
    (hne : w0 ^ 2 - w ^ 2 ≠ 0) (hne1 : 2 * (w0 ^ 2 - w ^ 2) ≠ 0)
    (epol : pol = 2 * dd ^ 2 * w0 / (w0 ^ 2 - w ^ 2)) :
    (-(dd * Ef) ^ 2) * w0 / (2 * (w0 ^ 2 - w ^ 2)) = (-pol) * Ef ^ 2 / 4 := by
  subst epol
  field_simp
  ring

/-- Given e2 = −Om²·w0/[2(w0² − w²)] and e4 = Om⁴·w0·(3w0² + w²)/[8(w0² − w²)³], the ratio of the fourth-order to the second-order shift is −Om²(3w0² + w²)/[4(w0² − w²)²]. -/
theorem ratio_of_fourth_to_second_order_shift (w0 w Om e2 e4 : ℝ) (hw0 : 0 < w0) (hw : 0 < w) (hOm : 0 < Om)
    (hne : 2 * (w0 ^ 2 - w ^ 2) ≠ 0) (hne1 : 8 * (w0 ^ 2 - w ^ 2) ^ 3 ≠ 0) (hne2 : e2 ≠ 0)
    (hne3 : 4 * (w0 ^ 2 - w ^ 2) ^ 2 ≠ 0)
    (ee2 : e2 = (-Om ^ 2) * w0 / (2 * (w0 ^ 2 - w ^ 2)))
    (ee4 : e4 = Om ^ 4 * w0 * (3 * w0 ^ 2 + w ^ 2) / (8 * (w0 ^ 2 - w ^ 2) ^ 3)) :
    e4 / e2 = (-Om ^ 2) * (3 * w0 ^ 2 + w ^ 2) / (4 * (w0 ^ 2 - w ^ 2) ^ 2) := by
  subst ee4 ee2
  field_simp
  ring

/-- For a drive above resonance, at frequency w0 + De with De > 0, the second-order shift equals the rotating-wave term Om²/(4·De) times the factor 1 − De/(2·w0 + De). -/
theorem second_order_shift_as_rotating_wave_term_times_correction (w0 Om De : ℝ) (hw0 : 0 < w0) (hOm : 0 < Om) (hDe : 0 < De)
    (hne : 2 * (w0 ^ 2 - (w0 + De) ^ 2) ≠ 0) :
    (-Om ^ 2) * w0 / (2 * (w0 ^ 2 - (w0 + De) ^ 2)) = Om ^ 2 / (4 * De) * (1 - De / (2 * w0 + De)) := by
  grind

end AcStarkShiftAndDynamicPolarisability
